import Mathlib

/-!
# Radial force and enclosed charge of Lindhard's continuum potential for an atomic row

A proton (Z₁ = 1) passes a straight, infinite, isolated row of fixed atoms with atomic number Z₂ and spacing d, such as a tungsten ⟨111⟩ row. Each atom contributes Lindhard's standard potential Z₁Z₂e²[1/R − 1/√(R² + b²)] at distance R (Gaussian units), where b = Ca is the screening length a times a constant C. Averaged along the row, the potential energy at distance r from the axis is U(r) = U₀ ln(1 + b²/r²), with U₀ = Z₁Z₂e²/d. This form is taken as given. The radial force is F = −dU/dr. By Gauss's law, the charge per unit length within radius r is λ = rF/(2Z₁e); the nuclei alone carry Z₂e/d.

In the theorems, rs is the distance r and bs is the length b = Ca, both positive and in the same unit. Derivatives are with respect to rs.
-/

open Real

namespace RadialForceAndEnclosedChargeOf

/-- The radial force divided by U₀, that is, minus the derivative of ln(1 + b²/r²) with respect to r, equals 2b²/(r(r² + b²)). -/
theorem radial_force_of_continuum_potential (rs bs : ℝ) (hrs : 0 < rs) (hbs : 0 < bs) :
    -deriv (fun rs ↦ log (1 + bs ^ 2 / rs ^ 2)) rs = 2 * bs ^ 2 / (rs * (rs ^ 2 + bs ^ 2)) := by
  have hder : HasDerivAt (fun rs ↦ log (1 + bs ^ 2 / rs ^ 2)) _ rs :=
    (((hasDerivAt_const _ (bs ^ 2)).fun_div ((hasDerivAt_id' _).fun_pow 2) (by positivity)).const_add 1).log (by positivity)
  rw [hder.deriv]
  field_simp
  ring

/-- The derivative of ln(1 + b²/r²) with respect to r, multiplied by −r/2, equals b²/(r² + b²). This quantity is the net charge per unit length within radius r, as a fraction of the nuclear line charge Z₂e/d. -/
theorem enclosed_fraction_of_nuclear_line_charge (rs bs : ℝ) (hrs : 0 < rs) (hbs : 0 < bs) :
    (-rs) * deriv (fun rs ↦ log (1 + bs ^ 2 / rs ^ 2)) rs / 2 = bs ^ 2 / (rs ^ 2 + bs ^ 2) := by
  have hder : HasDerivAt (fun rs ↦ log (1 + bs ^ 2 / rs ^ 2)) _ rs :=
    (((hasDerivAt_const _ (bs ^ 2)).fun_div ((hasDerivAt_id' _).fun_pow 2) (by positivity)).const_add 1).log (by positivity)
  rw [hder.deriv]
  field_simp
  ring

end RadialForceAndEnclosedChargeOf
